import Mathlib

/-!
# Staging variables of a ring polymer: spring sum and bead positions

In the path-integral description of a quantum particle, one Cartesian coordinate becomes a ring of P beads at positions q₁, …, q_P, with q_{P+1} = q₁. Equal springs join neighbouring beads, so the spring energy is proportional to Σ (qⱼ − qⱼ₊₁)². The staging variables are u₁ = q₁ and uₖ = qₖ − ((k−1)qₖ₊₁ + q₁)/k for k = 2, …, P. With positions measured from the first bead, xₖ = qₖ − q₁, this reads uₖ = xₖ − ((k−1)/k)xₖ₊₁.

In the theorems, k is the bead index, taken as a real number, and xa and xb are xₖ and xₖ₊₁. For a ring of three beads, qa, qb, qc are the positions q₁, q₂, q₃. For a ring of four beads, b1, b2, b3, b4 are the positions q₁, …, q₄, and u1, u2, u3, u4 are the staging variables.
-/

open Real

namespace StagingVariablesOfARingPolymer

/-- For k > 0 and k ≠ 1, the squared spring extension (xₖ − xₖ₊₁)² equals (k/(k−1))uₖ² plus the difference xₖ₊₁²/k − xₖ²/(k−1), where uₖ = xₖ − ((k−1)/k)xₖ₊₁. -/
theorem spring_term_eq_staging_square_add_difference (k xa xb : ℝ) (hk : 0 < k) (hne : k - 1 ≠ 0) :
    (xa - xb) ^ 2 = k / (k - 1) * (xa - (k - 1) / k * xb) ^ 2 + xb ^ 2 / k - xa ^ 2 / (k - 1) := by
  field_simp
  ring

/-- For a ring of three beads, the sum of the squared spring extensions equals 2u₂² + (3/2)u₃², with the staging variables u₂ = q₂ − (q₁ + q₃)/2 and u₃ = q₃ − q₁. -/
theorem three_bead_spring_sum_eq_staging_squares (qa qb qc : ℝ) :
    (qa - qb) ^ 2 + (qb - qc) ^ 2 + (qc - qa) ^ 2 = 2 * (qb - (qa + qc) / 2) ^ 2 + 3 / 2 * (qc - qa) ^ 2 := by
  ring

/-- If the positions of a four-bead ring are built by qₖ = uₖ + ((k−1)/k)qₖ₊₁ + u₁/k for k = 4, 3, 2, starting from q₅ = q₁ = u₁, then the second bead lies at u₁ + u₂ + u₃/2 + u₄/3. -/
theorem four_bead_second_position_from_staging_recursion (u1 u2 u3 u4 b1 b4 b3 b2 : ℝ) (eb1 : b1 = u1) (eb4 : b4 = u4 + 3 / 4 * b1 + u1 / 4)
    (eb3 : b3 = u3 + 2 / 3 * b4 + u1 / 3) (eb2 : b2 = u2 + 1 / 2 * b3 + u1 / 2) :
    b2 = u1 + u2 + u3 / 2 + u4 / 3 := by
  subst eb2 eb3 eb4 eb1
  ring

end StagingVariablesOfARingPolymer
